import Mathlib

/-!
# Two algebraic steps for the edge-state energy of the finite dimerised (SSH) chain

One particle moves on a dimerised chain of N cells, each with two orthonormal orbitals of zero energy. Bonds v > 0 lie within cells, bonds w > 0 between them, and r = v/w. For r < N/(N+1), two edge states lie in the gap, with energies ±E₀. Their long-chain estimate is E_as = w(1−r²)r^N.

The sum of 1/E² over the positive levels, multiplied by E_as², equals 1 − η₋, where η₋ = (N+1−Nr²)r^(2N). The N−1 levels other than E₀ contribute at most (N−1)(1+r)²r^(2N) to this. Adding that bound to η₋ gives η₊, so that 1 − η₊ ≤ (E_as/E₀)² ≤ 1 − η₋. As r rises to N/(N+1), E₀ tends to w/(N+1), so E_as/E₀ tends to (N+1)(1−r²)r^N evaluated there.

These facts are taken as given. The theorems prove only algebraic steps, treating N as a positive real number.
-/

open Real

namespace TwoAlgebraicStepsForTheEdge

/-- The coefficient N+1−Nr² of r^(2N) in η₋, plus the coefficient (N−1)(1+r)² in the bound on the other levels' contribution, equals 2N + 2(N−1)r − r², the coefficient of r^(2N) in η₊. -/
theorem eta_plus_coefficient_eq (r N : ℝ) (hr : 0 < r) (hN : 0 < N) :
    N + 1 - N * r ^ 2 + (N - 1) * (1 + r) ^ 2 = 2 * N + 2 * (N - 1) * r - r ^ 2 := by
  ring

/-- At the threshold r = N/(N+1), the factor (N+1)(1−r²), which multiplies r^N in the limiting value of E_as/E₀, equals (2N+1)/(N+1). -/
theorem energy_ratio_prefactor_at_threshold (N : ℝ) (hN : 0 < N) :
    (N + 1) * (1 - (N / (N + 1)) ^ 2) = (2 * N + 1) / (N + 1) := by
  field_simp
  ring

end TwoAlgebraicStepsForTheEdge
